import Mathlib

/-!
# Energy sharing by resonant charge exchange in a sheath

Ions of charge e enter a static planar sheath of width s and voltage V from rest and move toward a film through their parent gas, whose atoms are at rest. The only collisions are resonant charge exchanges with constant mean free path ℓ: each leaves a fast neutral atom and a new ion at rest. In the theorems b = s/ℓ, and u = E/(eV) is an energy threshold E in units of eV.

These expressions are taken as given. In a uniform field, the ions' share of the energy reaching the film is f_A = (1 − exp(−b))/b, and the mean number of ions and fast atoms arriving with energy above E, per entering ion, is N_A(u) = (1 + b(1 − u)) exp(−bu) for 0 < u < 1. In a field rising linearly from zero, the ions' share is f_B = (2/b)(1 − f_A).
-/

open Real

namespace EnergySharingByResonantChargeExchange

/-- For b > 0, the expression (2/b)(1 − f_A) for the ions' energy share in the linearly rising field, with f_A = (1 − exp(−b))/b, equals 2(b − 1 + exp(−b))/b². -/
theorem ion_energy_share_linear_field_closed_form (b : ℝ) (hb : 0 < b) :
    2 / b * (1 - (1 - exp (-b)) / b) = 2 * (b - 1 + exp (-b)) / b ^ 2 := by
  field_simp
  ring

/-- For b > 0 and u > 0, the derivative of −(1 − u) exp(−bu) with respect to u is (1 + b(1 − u)) exp(−bu). For u < 1 this is the expression N_A(u) for the mean number of particles per entering ion that arrive above the energy threshold in a uniform field. -/
theorem antiderivative_of_particle_count_above_energy_uniform_field (b u : ℝ) (hb : 0 < b) (hu : 0 < u) :
    deriv (fun u ↦ (-(1 - u)) * exp ((-b) * u)) u = (1 + b * (1 - u)) * exp ((-b) * u) := by
  have hder : HasDerivAt (fun u ↦ (-(1 - u)) * exp ((-b) * u)) _ u :=
    ((hasDerivAt_id' _).const_sub 1).fun_neg.fun_mul ((hasDerivAt_id' _).const_mul (-b)).exp
  rw [hder.deriv]
  ring

end EnergySharingByResonantChargeExchange
